import Mathlib

/-!
# Temperature dependence of the solubility of zirconium in iodine gas

Solid zirconium at unit activity is in equilibrium with a gas of iodine atoms at fixed total pressure P. Two dilute carriers hold the zirconium: ZrI₄, formed by Zr(s) + 4 I(g) ⇌ ZrI₄(g), and zirconium vapour, formed by Zr(s) ⇌ Zr(g). The gases are ideal, and the reaction enthalpies and entropies are independent of temperature.

T is the temperature and r the gas constant. Per mole of carrier, the reaction enthalpy is −g1 for ZrI₄ and g2 for the vapour; s is the standard reaction entropy for the vapour. q1 and q2 are the partial pressures of ZrI₄ and zirconium vapour divided by P. Their sum is, to leading order in dilution, the solubility: the number of zirconium atoms per iodine atom in the gas. With p° the standard pressure and ΔS₁ the standard reaction entropy for ZrI₄, b1 = (P/p°)³ exp(ΔS₁/r) and b2 = (p°/P) exp(s/r).
-/

open Real

namespace TemperatureDependenceOfTheSolubilityOf

/-- The derivative with respect to temperature of the zirconium vapour pressure, in units of the standard pressure, is this relative pressure times g2 / (r T²). -/
theorem deriv_zirconium_vapour_pressure (T r g2 s : ℝ) (hT : 0 < T) (hr : 0 < r) (hg2 : 0 < g2) (hs : 0 < s) :
    deriv (fun T ↦ exp (s / r - g2 / (r * T))) T = g2 / (r * T ^ 2) * exp (s / r - g2 / (r * T)) := by
  have hder : HasDerivAt (fun T ↦ exp (s / r - g2 / (r * T))) _ T :=
    (((hasDerivAt_const _ g2).fun_div ((hasDerivAt_id' _).const_mul r) (by positivity)).const_sub (s / r)).exp
  rw [hder.deriv]
  field_simp
  ring

/-- The derivative of the leading-order solubility with respect to temperature is the sum of q1 and q2, each weighted by its reaction enthalpy, divided by r T². -/
theorem deriv_solubility (T r g1 g2 b1 b2 q1 q2 : ℝ) (hT : 0 < T) (hr : 0 < r) (hg1 : 0 < g1) (hg2 : 0 < g2)
    (hb1 : 0 < b1) (hb2 : 0 < b2) (eq1 : q1 = b1 * exp (g1 / (r * T)))
    (eq2 : q2 = b2 * exp ((-g2) / (r * T))) :
    deriv (fun T ↦ b1 * exp (g1 / (r * T)) + b2 * exp ((-g2) / (r * T))) T = ((-g1) * q1 + g2 * q2) / (r * T ^ 2) := by
  subst eq2 eq1
  have hder : HasDerivAt (fun T ↦ b1 * exp (g1 / (r * T)) + b2 * exp ((-g2) / (r * T))) _ T :=
    (((hasDerivAt_const _ g1).fun_div ((hasDerivAt_id' _).const_mul r) (by positivity)).exp.const_mul b1).fun_add (((hasDerivAt_const _ (-g2)).fun_div ((hasDerivAt_id' _).const_mul r) (by positivity)).exp.const_mul b2)
  rw [hder.deriv]
  field_simp
  ring

/-- The derivative with respect to temperature of the enthalpy-weighted sum −g1 q1 + g2 q2 is the sum of q1 and q2, each weighted by the square of its reaction enthalpy, divided by r T². -/
theorem deriv_enthalpy_weighted_sum (T r g1 g2 b1 b2 q1 q2 : ℝ) (hT : 0 < T) (hr : 0 < r) (hg1 : 0 < g1) (hg2 : 0 < g2)
    (hb1 : 0 < b1) (hb2 : 0 < b2) (eq1 : q1 = b1 * exp (g1 / (r * T)))
    (eq2 : q2 = b2 * exp ((-g2) / (r * T))) :
    deriv (fun T ↦ (-g1) * (b1 * exp (g1 / (r * T))) + g2 * (b2 * exp ((-g2) / (r * T)))) T = (g1 ^ 2 * q1 + g2 ^ 2 * q2) / (r * T ^ 2) := by
  subst eq2 eq1
  have hder : HasDerivAt (fun T ↦ (-g1) * (b1 * exp (g1 / (r * T))) + g2 * (b2 * exp ((-g2) / (r * T)))) _ T :=
    ((((hasDerivAt_const _ g1).fun_div ((hasDerivAt_id' _).const_mul r) (by positivity)).exp.const_mul b1).const_mul (-g1)).fun_add ((((hasDerivAt_const _ (-g2)).fun_div ((hasDerivAt_id' _).const_mul r) (by positivity)).exp.const_mul b2).const_mul g2)
  rw [hder.deriv]
  field_simp
  ring

end TemperatureDependenceOfTheSolubilityOf
